import Mathlib

/-!
# Robust density fitting: error identities and kernel weights

In density fitting, the pair densities in a two-electron integral over a kernel f(r) are approximated by fits; r is the interelectronic distance. The real numbers ra and rb stand for the densities, fa and fb for their fits, and m for the kernel; products like ra·m·rb model the bilinear integral.

A kernel with Fourier transform f̂ has weight w = k²f̂(k)/(4π) at wave number k. The supremum of |w| times the residuals' Coulomb norms bounds the robust approximation's error. This bound, the transforms and the weight formulas are taken as given.

wY, wS and wG are the weights of the Yukawa kernel exp(−g·r)/r, Slater kernel exp(−g·r) and Gaussian kernel exp(−g·r²), each with exponent g. The correlation factor F = exp(−p·r) has exponent p, so F² is a Slater kernel of exponent 2p and |∇F|² = p²F². Units are atomic; k, g and p are positive.
-/

open Real

namespace RobustDensityFittingErrorIdentitiesAnd

/-- With integrals modelled as products of real numbers, the error of replacing both densities by their fits is the sum of two terms linear in the residuals ra − fa and rb − fb and one term containing both residuals. -/
theorem plain_error_eq_linear_terms_add_residual_product (ra rb fa fb m : ℝ) :
    ra * m * rb - fa * m * fb = (ra - fa) * m * fb + fa * m * (rb - fb) + (ra - fa) * m * (rb - fb) := by
  ring

/-- With integrals modelled as products of real numbers, the error of the robust approximation fa·m·rb + ra·m·fb − fa·m·fb is the product of the two residuals and the kernel. -/
theorem robust_error_eq_residual_product (ra rb fa fb m : ℝ) :
    ra * m * rb - (fa * m * rb + ra * m * fb - fa * m * fb) = (ra - fa) * m * (rb - fb) := by
  ring

/-- The Yukawa weight k²/(k² + g²) falls short of 1, the Coulomb weight, by g²/(k² + g²). -/
theorem one_sub_yukawa_weight (k g wY : ℝ) (hk : 0 < k) (hg : 0 < g) (ewY : wY = k ^ 2 / (k ^ 2 + g ^ 2)) :
    1 - wY = g ^ 2 / (k ^ 2 + g ^ 2) := by
  subst ewY
  field_simp
  ring

/-- The difference between 1/(2g) and the Slater weight 2gk²/(k² + g²)² equals (k² − g²)²/(2g(k² + g²)²). -/
theorem inv_twice_exponent_sub_slater_weight (k g wS : ℝ) (hk : 0 < k) (hg : 0 < g) (ewS : wS = 2 * g * k ^ 2 / (k ^ 2 + g ^ 2) ^ 2) :
    1 / (2 * g) - wS = (k ^ 2 - g ^ 2) ^ 2 / (2 * g * (k ^ 2 + g ^ 2) ^ 2) := by
  subst ewS
  field_simp
  ring

/-- Multiplying the Gaussian kernel's transform (π/g)^(3/2)·exp(−k²/(4g)) by k²/(4π) gives the weight √(π/g)·t·exp(−t), where t = k²/(4g). -/
theorem gaussian_weight_from_transform (k g wG : ℝ) (hk : 0 < k) (hg : 0 < g)
    (ewG : wG = √(π / g) * (k ^ 2 / (4 * g)) * exp ((-k ^ 2) / (4 * g))) :
    k ^ 2 * (√(π / g)) ^ 3 * exp ((-k ^ 2) / (4 * g)) / (4 * π) = wG := by
  subst ewG
  grind

/-- The weight of F², which is the Slater weight with exponent 2p, equals 1/(4p) at wave number k = 2p. -/
theorem squared_correlation_factor_weight_at_twice_exponent (p : ℝ) (hp : 0 < p) :
    2 * (2 * p) * (2 * p) ^ 2 / ((2 * p) ^ 2 + (2 * p) ^ 2) ^ 2 = 1 / (4 * p) := by
  field_simp
  ring

/-- The weight of |∇F|², which is p² times the Slater weight with exponent 2p, equals p/4 at wave number k = 2p. -/
theorem squared_gradient_weight_at_twice_exponent (p : ℝ) (hp : 0 < p) :
    p ^ 2 * (2 * (2 * p) * (2 * p) ^ 2 / ((2 * p) ^ 2 + (2 * p) ^ 2) ^ 2) = p / 4 := by
  field_simp
  ring

end RobustDensityFittingErrorIdentitiesAnd
